import Mathlib

/-!
# Gate bias and substrate current in a saturated nMOSFET

In a saturated nMOSFET, channel electrons ionise near the drain and the holes form the substrate current. In a field E, an electron creates A exp(−B/E) pairs per unit path, and the field decays exponentially from the drain end with length l. The substrate current is taken as proportional to Id (D − y) exp(−b/(D − y)), where Id is the drain current, D the drain voltage, y the saturation voltage and b = B l. The gate overdrive x is gate minus threshold voltage. The square law has Id ∝ x² and y = x. Velocity saturation has Id ∝ x²/(x + v) and y = xv/(x + v), where v is the saturation field times the channel length. Sx stands for 2/x + 3/v + x/v² − 1/(D − y) − b/(D − y)².
-/

open Real

namespace GateBiasAndSubstrateCurrentIn

/-- For the square law, the logarithm of the substrate current, up to an additive constant, has the derivative 2/x − 1/(D − x) − b/(D − x)² with respect to the gate overdrive x. -/
theorem deriv_log_substrate_current_square_law (x D b : ℝ) (hx : 0 < x) (hD : 0 < D) (hb : 0 < b) (hne : D - x ≠ 0)
    (hne1 : (D - x) ^ 2 ≠ 0) :
    deriv (fun x ↦ 2 * log x + log (D - x) - b / (D - x)) x = 2 / x - 1 / (D - x) - b / (D - x) ^ 2 := by
  have hder : HasDerivAt (fun x ↦ 2 * log x + log (D - x) - b / (D - x)) _ x :=
    ((((hasDerivAt_id' _).log (by positivity)).const_mul 2).fun_add (((hasDerivAt_id' _).const_sub D).log hne)).fun_sub ((hasDerivAt_const _ b).fun_div ((hasDerivAt_id' _).const_sub D) hne)
  rw [hder.deriv]
  ring

/-- Multiplying the square-law derivative by x(D − x)² gives the expression 2(D − x)² − x(D − x) − bx. This expression equals the quadratic 3x² − (5D + b)x + 2D². -/
theorem square_law_peak_condition_as_quadratic (x D b : ℝ) (hx : 0 < x) (hD : 0 < D) (hb : 0 < b) :
    2 * (D - x) ^ 2 - x * (D - x) - b * x = 3 * x ^ 2 - (5 * D + b) * x + 2 * D ^ 2 := by
  ring

/-- The part of the square-law peak quadratic that does not contain b, 3x² − 5Dx + 2D², factors into (D − x)(2D − 3x). -/
theorem factor_b_free_part_of_peak_quadratic (x D : ℝ) (hx : 0 < x) (hD : 0 < D) :
    (D - x) * (2 * D - 3 * x) = 3 * x ^ 2 - 5 * D * x + 2 * D ^ 2 := by
  ring

/-- With velocity saturation, the logarithm of the substrate current, up to an additive constant, has the derivative (v/(x + v))² Sx with respect to the gate overdrive x at fixed v. -/
theorem deriv_log_substrate_current_velocity_saturation (x v D b y Sx : ℝ) (hx : 0 < x) (hv : 0 < v) (hD : 0 < D) (hb : 0 < b) (hne : D - y ≠ 0)
    (hne1 : (D - y) ^ 2 ≠ 0) (hne2 : D - x * v / (x + v) ≠ 0) (ey : y = x * v / (x + v))
    (eSx : Sx = 2 / x + 3 / v + x / v ^ 2 - 1 / (D - y) - b / (D - y) ^ 2) :
    deriv (fun x ↦ 2 * log x - log (x + v) + log (D - x * v / (x + v)) - b / (D - x * v / (x + v))) x = (v / (x + v)) ^ 2 * Sx := by
  subst eSx ey
  have hder : HasDerivAt (fun x ↦ 2 * log x - log (x + v) + log (D - x * v / (x + v)) - b / (D - x * v / (x + v))) _ x :=
    (((((hasDerivAt_id' _).log (by positivity)).const_mul 2).fun_sub (((hasDerivAt_id' _).add_const v).log (by positivity))).fun_add (((((hasDerivAt_id' _).mul_const v).fun_div ((hasDerivAt_id' _).add_const v) (by positivity)).const_sub D).log hne2)).fun_sub ((hasDerivAt_const _ b).fun_div ((((hasDerivAt_id' _).mul_const v).fun_div ((hasDerivAt_id' _).add_const v) (by positivity)).const_sub D) hne2)
  rw [hder.deriv]
  field_simp
  ring

end GateBiasAndSubstrateCurrentIn
